import Mathlib

/-!
# Bias of the dissociation index and of C₅ estimated from two rotational constants

A diatomic molecule has the potential tail D − C₅/r⁵. In the first-order WKB approximation, the rotational constant of vibrational level v near dissociation is Bᵥ = X u^(4/3)(1 + g u + …). Here u = vD − v, vD is the vibrational index at the dissociation limit, and g is the coefficient of the leading correction from the inner well. To first order, y = Bᵥ^(3/4) = m₀ u(1 + 3gu/4), with m₀ = X^(3/4) proportional to 1/√C₅. This form is taken as given.

Two levels a and b lie at u = ua and u = ub. The straight line through their points (v, y) has slope −m. Its zero estimates vD, and identifying m with m₀ estimates C₅. The hypothesis hne amounts to ua ≠ ub.
-/

open Real

namespace BiasOfTheDissociationIndexAnd

/-- For distinct positive ua and ub, the distance from level b to the dissociation limit estimated from the straight line, y(ub)/m, has derivative −(3/4)·ua·ub with respect to g at g = 0. -/
theorem dissociation_index_estimate_first_order_bias (ua ub : ℝ) (hua : 0 < ua) (hub : 0 < ub)
    (hne : ua * (1 + 3 * 0 * ua / 4) - ub * (1 + 3 * 0 * ub / 4) ≠ 0) :
    deriv (fun g ↦ (ua - ub) * ub * (1 + 3 * g * ub / 4) / (ua * (1 + 3 * g * ua / 4) - ub * (1 + 3 * g * ub / 4))) 0 = (-3) / 4 * ua * ub := by
  have hder : HasDerivAt (fun g ↦ (ua - ub) * ub * (1 + 3 * g * ub / 4) / (ua * (1 + 3 * g * ua / 4) - ub * (1 + 3 * g * ub / 4))) _ 0 :=
    ((((((hasDerivAt_id' _).const_mul 3).mul_const ub).div_const 4).const_add 1).const_mul ((ua - ub) * ub)).fun_div (((((((hasDerivAt_id' _).const_mul 3).mul_const ua).div_const 4).const_add 1).const_mul ua).fun_sub ((((((hasDerivAt_id' _).const_mul 3).mul_const ub).div_const 4).const_add 1).const_mul ub)) (by positivity)
  rw [hder.deriv]
  grind

/-- For distinct positive ua and ub, the ratio (m₀/m)² of the estimated to the true C₅ has derivative −(3/2)(ua + ub) with respect to g at g = 0. -/
theorem c5_estimate_first_order_relative_bias (ua ub : ℝ) (hua : 0 < ua) (hub : 0 < ub)
    (hne : ua * (1 + 3 * 0 * ua / 4) - ub * (1 + 3 * 0 * ub / 4) ≠ 0) :
    deriv (fun g ↦ ((ua - ub) / (ua * (1 + 3 * g * ua / 4) - ub * (1 + 3 * g * ub / 4))) ^ 2) 0 = (-3) / 2 * (ua + ub) := by
  have hder : HasDerivAt (fun g ↦ ((ua - ub) / (ua * (1 + 3 * g * ua / 4) - ub * (1 + 3 * g * ub / 4))) ^ 2) _ 0 :=
    ((hasDerivAt_const _ (ua - ub)).fun_div (((((((hasDerivAt_id' _).const_mul 3).mul_const ua).div_const 4).const_add 1).const_mul ua).fun_sub ((((((hasDerivAt_id' _).const_mul 3).mul_const ub).div_const 4).const_add 1).const_mul ub)) (by positivity)).fun_pow 2
  rw [hder.deriv]
  grind

end BiasOfTheDissociationIndexAnd
